import Mathlib

/-!
# First-order rectification factor of a two-material thermal diode

Heat flows steadily by Fourier's law, without sources or side losses, through two segments of equal cross-section between reservoirs at Tₘ ± D/2. Segment i has length Lᵢ, conductivity kᵢ(1 + bᵢ(T − Tₘ)) and area-specific resistance rᵢ = Lᵢ/kᵢ. Constant resistances sit at the joint (rⱼ) and at each end (rₑ). The weights w₁, w₂, wⱼ are r₁, r₂, rⱼ divided by r₁+r₂+rⱼ+2rₑ.

To first order in D, the ratio R of forward (segment 1 hot) to reverse flux magnitude obeys R − 1 = F(b₁ − b₂)D/4 in two cases, taken as given. For mismatched segments without joint or end resistances, the rectification factor is F = 4w₁w₂, and p means r₁/r₂. For matched segments (r₁ = r₂), F = 4w₁(w₂ + wⱼ), p means rⱼ/r₁, and n means rₑ/r₁.
-/

open Real

namespace FirstOrderRectificationFactorOfA

/-- For segments with resistance ratio p = r₁/r₂ > 0 and no joint or end resistances, the rectification factor 4w₁w₂, with w₁ = p/(1 + p) and w₂ = 1/(1 + p), equals 1 − (p − 1)²/(p + 1)². -/
theorem mismatch_factor_eq_one_sub_squared_relative_mismatch (p : ℝ) (hp : 0 < p) :
    4 * (p / (1 + p)) * (1 / (1 + p)) = 1 - (p - 1) ^ 2 / (p + 1) ^ 2 := by
  field_simp
  ring

/-- For matched segments with p = rⱼ/r₁ > 0 and n = rₑ/r₁ > 0, the rectification factor 4w₁(w₂ + wⱼ), with w₁ = w₂ = 1/(2 + p + 2n) and wⱼ = p/(2 + p + 2n), equals 4(1 + p)/(2 + p + 2n)². -/
theorem matched_factor_with_joint_and_end_resistances (p n : ℝ) (hp : 0 < p) (hn : 0 < n) :
    4 * (1 / (2 + p + 2 * n)) * (1 / (2 + p + 2 * n) + p / (2 + p + 2 * n)) = 4 * (1 + p) / (2 + p + 2 * n) ^ 2 := by
  field_simp

/-- For matched segments with n = rₑ/r₁ > 0 and a joint resistance twice the resistance at each end (rⱼ/r₁ = 2n), the rectification factor equals 1/(1 + 2n). -/
theorem matched_factor_when_joint_is_twice_end_resistance (n : ℝ) (hn : 0 < n) :
    4 * (1 + 2 * n) / (2 + 2 * n + 2 * n) ^ 2 = 1 / (1 + 2 * n) := by
  field_simp
  ring

end FirstOrderRectificationFactorOfA
